import Mathlib

/-!
# Algebraic steps for the nucleation field of a long magnetized cylinder

An infinite, magnetically soft cylinder of radius R, saturated along its axis, lies in a reverse field. A small transverse deviation lowers the energy above a threshold field, measured in units of the saturation magnetization. The curling threshold is q²/r², where r is R divided by the exchange length and q is the first positive zero of the Bessel derivative J₁′. For deviations proportional to cos kz, the magnetostatic energy is bounded below using the trial potential g(ρ) cos φ cos kz, with g = ρ inside and R³/ρ² outside. The resulting threshold bound averages two entries, for the deviation's cross-sectional mean and for the remainder.

In the first theorem, a is R, x is the radial coordinate ρ and p is the azimuth φ. Elsewhere, s = (kR)², Q = q² and a is the reduced radius r.
-/

open Real

namespace AlgebraicStepsForTheNucleationField

/-- For a uniform transverse deviation of unit amplitude, the radial derivative of the inside potential x cos p / 2 minus that of the outside potential a² cos p / (2x), taken at the surface x = a, equals the surface charge cos p. -/
theorem coherent_rotation_potential_radial_derivative_jump (a p : ℝ) (ha : 0 < a) :
    deriv (fun x ↦ x * cos p / 2) a - deriv (fun x ↦ a ^ 2 * cos p / (2 * x)) a = cos p := by
  have hder1 : HasDerivAt (fun x ↦ x * cos p / 2) _ a :=
    ((hasDerivAt_id' _).mul_const (cos p)).div_const 2
  have hder2 : HasDerivAt (fun x ↦ a ^ 2 * cos p / (2 * x)) _ a :=
    (hasDerivAt_const _ (a ^ 2 * cos p)).fun_div ((hasDerivAt_id' _).const_mul 2) (by positivity)
  rw [hder1.deriv, hder2.deriv]
  field_simp
  ring

/-- The inside contribution 1 + s/4 and the outside contribution 5/4 + s/2 to the normalized integral of the trial potential's squared gradient add up to (9 + 3s)/4. -/
theorem trial_potential_inside_and_outside_terms_sum (s : ℝ) (hs : 0 < s) :
    1 + s / 4 + (5 / 4 + s / 2) = (9 + 3 * s) / 4 := by
  ring

/-- The expression 3(Q − s)(3 + s)/4, which the squared reduced radius must exceed for the mean's entry to lie above the curling threshold, equals 3(Q + 3)²/16 − 3(Q − 3 − 2s)²/16. -/
theorem curling_radius_condition_completed_square (s Q : ℝ) (hs : 0 < s) (hQ : 0 < Q) :
    3 * (Q - s) * (3 + s) / 4 = 3 * (Q + 3) ^ 2 / 16 - 3 * (Q - 3 - 2 * s) ^ 2 / 16 := by
  ring

/-- At reduced radius a, the mean's entry s/a² + 4/(9 + 3s) in the threshold bound equals 4/9 + s(1/a² − 4/27) + 4s²/(27(3 + s)). -/
theorem mean_entry_eq_four_ninths_plus_corrections (a s : ℝ) (ha : 0 < a) (hs : 0 < s) :
    s / a ^ 2 + 4 / (9 + 3 * s) = 4 / 9 + s * (1 / a ^ 2 - 4 / 27) + 4 * s ^ 2 / (27 * (3 + s)) := by
  field_simp
  ring

end AlgebraicStepsForTheNucleationField
